import Mathlib

/-!
# Optomechanical damping and frequency shift in a driven cavity

A mechanical mode linearly shifts the resonance of a driven cavity, and the delayed radiation force changes its damping and frequency. The premises are classical amplitudes, memoryless losses, small motion and weak coupling.

W is the mechanical angular frequency, k the cavity energy decay rate, and D the drive frequency minus the statically displaced cavity resonance frequency. gs is the coupling rate: the cavity frequency shift per zero-point displacement times the square root of the mean photon number. Lup = 1/(k²/4 + (D + W)²) and Ldn = 1/(k²/4 + (D − W)²) are the Lorentzian factors of the upper and lower sidebands.

To first order in gs², the added mechanical energy damping rate is Gform = gs²·k·(Lup − Ldn), and the mechanical frequency shift is gs²·((D + W)·Lup + (D − W)·Ldn). The theorems are algebraic consequences of these two expressions, which are taken as given.
-/

open Real

namespace OptomechanicalDampingAndFrequencyShiftIn

/-- The added damping rate gs²·k·(Lup − Ldn) equals the product −4·gs²·k·W·D·Lup·Ldn. -/
theorem added_damping_product_form (k W gs D Ldn Lup Gform : ℝ) (hk : 0 < k) (hW : 0 < W) (hgs : 0 < gs)
    (hne : k ^ 2 / 4 + (D - W) ^ 2 ≠ 0) (hne1 : k ^ 2 / 4 + (D + W) ^ 2 ≠ 0)
    (eLdn : Ldn = 1 / (k ^ 2 / 4 + (D - W) ^ 2)) (eLup : Lup = 1 / (k ^ 2 / 4 + (D + W) ^ 2))
    (eGform : Gform = gs ^ 2 * k * (Lup - Ldn)) :
    Gform = (-4) * gs ^ 2 * k * W * D * Lup * Ldn := by
  subst eGform eLup eLdn
  field_simp
  ring

/-- At zero detuning, D = 0, the expression for the added damping rate is zero. -/
theorem added_damping_vanishes_at_zero_detuning (k W gs : ℝ) (hk : 0 < k) (hW : 0 < W) (hgs : 0 < gs) (hne : k ^ 2 / 4 + (0 + W) ^ 2 ≠ 0)
    (hne1 : k ^ 2 / 4 + (0 - W) ^ 2 ≠ 0) :
    gs ^ 2 * k * (1 / (k ^ 2 / 4 + (0 + W) ^ 2) - 1 / (k ^ 2 / 4 + (0 - W) ^ 2)) = 0 := by
  ring

/-- At zero detuning, D = 0, the expression for the mechanical frequency shift is zero. -/
theorem frequency_shift_vanishes_at_zero_detuning (k W gs : ℝ) (hk : 0 < k) (hW : 0 < W) (hgs : 0 < gs) (hne : k ^ 2 / 4 + (0 + W) ^ 2 ≠ 0)
    (hne1 : k ^ 2 / 4 + (0 - W) ^ 2 ≠ 0) :
    gs ^ 2 * ((0 + W) * (1 / (k ^ 2 / 4 + (0 + W) ^ 2)) + (0 - W) * (1 / (k ^ 2 / 4 + (0 - W) ^ 2))) = 0 := by
  ring

/-- For a drive on the red sideband, D = −W, the added damping rate equals (4·gs²/k)/(1 + (k/(4·W))²). -/
theorem added_damping_on_red_sideband (k W gs : ℝ) (hk : 0 < k) (hW : 0 < W) (hgs : 0 < gs)
    (hne : k ^ 2 / 4 + ((-W) + W) ^ 2 ≠ 0) (hne1 : k ^ 2 / 4 + ((-W) - W) ^ 2 ≠ 0) :
    gs ^ 2 * k * (1 / (k ^ 2 / 4 + ((-W) + W) ^ 2) - 1 / (k ^ 2 / 4 + ((-W) - W) ^ 2)) = 4 * gs ^ 2 / k / (1 + (k / (4 * W)) ^ 2) := by
  field_simp
  ring

/-- For a drive on the blue sideband, D = W, the added damping rate equals −(4·gs²/k)/(1 + (k/(4·W))²). -/
theorem added_damping_on_blue_sideband (k W gs : ℝ) (hk : 0 < k) (hW : 0 < W) (hgs : 0 < gs) (hne : k ^ 2 / 4 + (W - W) ^ 2 ≠ 0) :
    gs ^ 2 * k * (1 / (k ^ 2 / 4 + (W + W) ^ 2) - 1 / (k ^ 2 / 4 + (W - W) ^ 2)) = (-(4 * gs ^ 2 / k)) / (1 + (k / (4 * W)) ^ 2) := by
  field_simp
  ring

end OptomechanicalDampingAndFrequencyShiftIn
